import Mathlib

/-!
# Capacitance and bias dependence of a tip–oxide–silicon contact in depletion

A flat metal tip, an oxide and uniformly doped p-type silicon form a one-dimensional capacitor. The depletion approximation is used, with fully ionised acceptors, no inversion layer, a fixed oxide charge and a depletion edge that follows the modulation. q is the elementary charge, k the absolute permittivity of silicon, n the acceptor density, w the depth of the depleted layer and co the oxide capacitance per area. v is the tip voltage relative to the grounded silicon, measured from flat band and positive in depletion. The total capacitance per area C obeys 1/C² = 1/co² + 2v/(q·k·n), and the signal is S = |dC/dv| = C³/(q·k·n). xs = q·k·n/(2·v·co²) is the dimensionless acceptor density at bias v.
-/

open Real

namespace CapacitanceAndBiasDependenceOfA

/-- The squared reciprocal capacitance of the oxide and the depleted layer in series equals 1/co² plus 2/(q·k·n) times the sum of the oxide voltage drop and the band bending in the silicon. -/
theorem inv_sq_series_capacitance_eq_oxide_term_add_voltage_term (q k n w co : ℝ) (hq : 0 < q) (hk : 0 < k) (hn : 0 < n) (hw : 0 < w) (hco : 0 < co) :
    (1 / co + w / k) ^ 2 = 1 / co ^ 2 + 2 * (q * n * w / co + q * n * w ^ 2 / (2 * k)) / (q * k * n) := by
  field_simp
  ring

/-- At fixed doping, the logarithmic derivative of v·C³ with respect to the logarithm of the bias v is (xs − 1/2)/(1 + xs). The product v·C³ is proportional to bias times signal, v·S. -/
theorem log_deriv_bias_mul_capacitance_cubed (q k n v co xs : ℝ) (hq : 0 < q) (hk : 0 < k) (hn : 0 < n) (hv : 0 < v) (hco : 0 < co)
    (exs : xs = q * k * n / (2 * v * co ^ 2)) :
    v * deriv (fun v ↦ log v - 3 / 2 * log (1 / co ^ 2 + 2 * v / (q * k * n))) v = (xs - 1 / 2) / (1 + xs) := by
  subst exs
  have hder : HasDerivAt (fun v ↦ log v - 3 / 2 * log (1 / co ^ 2 + 2 * v / (q * k * n))) _ v :=
    ((hasDerivAt_id' _).log (by positivity)).fun_sub ((((((hasDerivAt_id' _).const_mul 2).div_const (q * k * n)).const_add (1 / co ^ 2)).log (by positivity)).const_mul (3 / 2))
  rw [hder.deriv]
  field_simp
  ring

end CapacitanceAndBiasDependenceOfA
